import Mathlib

/-!
# Etch-rate maximum of Si(100) in aqueous NaOH

A Si(100) wafer is etched in aqueous NaOH at fixed temperature. The model etch rate is k · (w − s·x)^p · x^q, where x is the NaOH concentration, w the total water concentration (free plus bound), s the number of moles of water bound per mole of NaOH, p the order in free water and q the order in hydroxide. NaOH is taken to dissociate completely, so x is also the hydroxide concentration. Bound water takes no part in etching, which leaves the free-water concentration w − s·x. The rate constant k and w do not depend on x. In this model the rate is greatest at the NaOH concentration q·w / (s·(p + q)).
-/

open Real

namespace EtchRateMaximumOfSiIn

/-- The derivative of the logarithm of the etch rate, written without the constant term from k, with respect to the NaOH concentration x is q/x − p·s/(w − s·x). -/
theorem deriv_log_etch_rate (x w s p q : ℝ) (hx : 0 < x) (hw : 0 < w) (hs : 0 < s) (hp : 0 < p) (hq : 0 < q)
    (hne : w - s * x ≠ 0) :
    deriv (fun x ↦ p * log (w - s * x) + q * log x) x = q / x - p * s / (w - s * x) := by
  have hder : HasDerivAt (fun x ↦ p * log (w - s * x) + q * log x) _ x :=
    (((((hasDerivAt_id' _).const_mul s).const_sub w).log hne).const_mul p).fun_add (((hasDerivAt_id' _).log (by positivity)).const_mul q)
  rw [hder.deriv]
  ring

/-- At the NaOH concentration q·w / (s·(p + q)), the free-water concentration is p·w / (p + q). -/
theorem free_water_at_max_rate_concentration (w s p q : ℝ) (hw : 0 < w) (hs : 0 < s) (hp : 0 < p) (hq : 0 < q) :
    w - s * (q * w / (s * (p + q))) = p * w / (p + q) := by
  field_simp
  ring

/-- For order 4 in free water and order 1/4 in hydroxide, the expression for the NaOH concentration of maximum rate equals w / (17·s). -/
theorem max_rate_concentration_for_orders_four_and_quarter (w s : ℝ) (hw : 0 < w) (hs : 0 < s) :
    1 / 4 * w / (s * (4 + 1 / 4)) = w / (17 * s) := by
  ring

end EtchRateMaximumOfSiIn
